import Mathlib

/-!
# Affine conductivity of cubic packings of touching metal spheres

Equal metal spheres of radius R0 and conductivity s0 touch at small circular spots of radius a, with a ≪ R0, in an insulating medium. To leading order in a/R0, each contact has the conductance 2·s0·a, and each sphere has a single body potential. The affine estimate lets these potentials follow the mean electric field. For an isotropic bed with packing fraction f and Z contacts per sphere, it gives the conductivity f·Z·s0·a/(π·R0). This formula is compared with direct contact calculations for two cubic packings. E1, E2 and E3 are the components of the mean field along the cube edges.
-/

open Real

namespace AffineConductivityOfCubicPackingsOf

/-- For simple cubic packing, with packing fraction π/6 and six contacts per sphere, the conductivity of straight columns of spheres, 2·s0·a/(2·R0), equals the affine estimate. -/
theorem simple_cubic_column_conductivity_eq_affine_estimate (a R0 s0 : ℝ) (ha : 0 < a) (hR0 : 0 < R0) (hs0 : 0 < s0) :
    2 * s0 * a / (2 * R0) = π / 6 * 6 * s0 * a / (π * R0) := by
  field_simp

/-- For face-centred cubic packing, with packing fraction π/(3√2) and twelve contacts per sphere, the power dissipated at the affine potentials in the six contacts counted per sphere, divided by the volume per sphere 4√2·R0³, equals the affine conductivity times the squared mean field. This holds for every field direction. -/
theorem fcc_power_density_eq_affine_estimate (a R0 s0 E1 E2 E3 : ℝ) (ha : 0 < a) (hR0 : 0 < R0) (hs0 : 0 < s0) :
    2 * s0 * a * 2 * R0 ^ 2 * ((E1 + E2) ^ 2 + (E1 - E2) ^ 2 + (E1 + E3) ^ 2 + (E1 - E3) ^ 2 + (E2 + E3) ^ 2 + (E2 - E3) ^ 2) / (4 * √2 * R0 ^ 3) = π / (3 * √2) * 12 * s0 * a / (π * R0) * (E1 ^ 2 + E2 ^ 2 + E3 ^ 2) := by
  field_simp
  ring

end AffineConductivityOfCubicPackingsOf
